import Mathlib

/-!
# Sound rays and travel time in water with a constant velocity gradient

Sound travels, in the ray approximation, through still water with speed c = cc + gg·za, where za is depth, cc the surface speed and gg the gradient. The eikonal equation for the travel time T is F = (pp² + qq² − 1/c²)/2 = 0, with horizontal slowness pp and vertical slowness qq. Its characteristics, with parameter σ (arc length ds = dσ/c), are circular arcs of radius 1/(pp·gg); th is their angle below the horizontal, so c = cos(th)/pp. Further, x is the horizontal distance from the source, u = za + cc/gg the shifted depth (c = gg·u), and us the source's shifted depth. At straight-line distance R from the source, T satisfies cosh(gg·T) = W = 1 + gg²R²/(2·c·c₁), where c₁ is the speed at the source. The variables are taken positive.
-/

open Real

namespace SoundRaysAndTravelTimeIn

/-- The negative depth derivative of the eikonal function, −∂F/∂za, which is the right side of Charpit's equation for the vertical slowness, equals −gg/c³ with c = cc + gg·za. -/
theorem charpit_rate_of_vertical_slowness (gg pp cc za qq : ℝ) (hgg : 0 < gg) (hpp : 0 < pp) (hcc : 0 < cc) (hza : 0 < za)
    (hqq : 0 < qq) :
    -deriv (fun za ↦ (pp ^ 2 + qq ^ 2 - 1 / (cc + gg * za) ^ 2) / 2) za = (-gg) / (cc + gg * za) ^ 3 := by
  have hder : HasDerivAt (fun za ↦ (pp ^ 2 + qq ^ 2 - 1 / (cc + gg * za) ^ 2) / 2) _ za :=
    (((hasDerivAt_const _ 1).fun_div ((((hasDerivAt_id' _).const_mul gg).const_add cc).fun_pow 2) (by positivity)).const_sub (pp ^ 2 + qq ^ 2)).div_const 2
  rw [hder.deriv]
  field_simp
  ring

/-- On a circular arc with horizontal position −sin(th)/(pp·gg) relative to the centre, the derivative of this position with respect to th, multiplied by the turning rate dth/dσ = −pp·gg/c, equals the horizontal slowness pp. Here c = cos(th)/pp is assumed nonzero. -/
theorem circular_arc_horizontal_rate_eq_slowness (gg pp th : ℝ) (hgg : 0 < gg) (hpp : 0 < pp) (hth : 0 < th) (hne : cos th / pp ≠ 0) :
    deriv (fun th ↦ (-sin th) / (pp * gg)) th * ((-pp) * gg / (cos th / pp)) = pp := by
  have hder : HasDerivAt (fun th ↦ (-sin th) / (pp * gg)) _ th :=
    (hasDerivAt_id' _).sin.fun_neg.div_const (pp * gg)
  rw [hder.deriv]
  grind

/-- With R² = x² + (u − us)² and the end speeds gg·u and gg·us, the argument W = 1 + gg²R²/(2·c·c₁) of the travel-time formula equals (x² + u² + us²)/(2·u·us). -/
theorem travel_time_argument_in_shifted_depths (x u us gg : ℝ) (hx : 0 < x) (hu : 0 < u) (hus : 0 < us) (hgg : 0 < gg) :
    1 + gg ^ 2 * (x ^ 2 + (u - us) ^ 2) / (2 * (gg * u) * (gg * us)) = (x ^ 2 + u ^ 2 + us ^ 2) / (2 * u * us) := by
  field_simp
  ring

/-- The derivative of W = (x² + u² + us²)/(2·u·us) with respect to the horizontal distance x is x/(u·us). -/
theorem travel_time_argument_horizontal_derivative (x u us : ℝ) (hx : 0 < x) (hu : 0 < u) (hus : 0 < us) :
    deriv (fun x ↦ (x ^ 2 + u ^ 2 + us ^ 2) / (2 * u * us)) x = x / (u * us) := by
  have hder : HasDerivAt (fun x ↦ (x ^ 2 + u ^ 2 + us ^ 2) / (2 * u * us)) _ x :=
    ((((hasDerivAt_id' _).fun_pow 2).add_const (u ^ 2)).add_const (us ^ 2)).div_const (2 * u * us)
  rw [hder.deriv]
  ring

/-- The derivative of W = (x² + u² + us²)/(2·u·us) with respect to the shifted depth u is (u² − us² − x²)/(2·u²·us). -/
theorem travel_time_argument_depth_derivative (x u us : ℝ) (hx : 0 < x) (hu : 0 < u) (hus : 0 < us) :
    deriv (fun u ↦ (x ^ 2 + u ^ 2 + us ^ 2) / (2 * u * us)) u = (u ^ 2 - us ^ 2 - x ^ 2) / (2 * u ^ 2 * us) := by
  have hder : HasDerivAt (fun u ↦ (x ^ 2 + u ^ 2 + us ^ 2) / (2 * u * us)) _ u :=
    ((((hasDerivAt_id' _).fun_pow 2).const_add (x ^ 2)).add_const (us ^ 2)).fun_div (((hasDerivAt_id' _).const_mul 2).mul_const us) (by positivity)
  rw [hder.deriv]
  field_simp
  ring

/-- The squares of the expressions for ∂W/∂x and ∂W/∂u add up to (W² − 1)/u², where W = (x² + u² + us²)/(2·u·us). -/
theorem travel_time_argument_gradient_squared (x u us : ℝ) (hx : 0 < x) (hu : 0 < u) (hus : 0 < us) :
    (x / (u * us)) ^ 2 + ((u ^ 2 - us ^ 2 - x ^ 2) / (2 * u ^ 2 * us)) ^ 2 = (((x ^ 2 + u ^ 2 + us ^ 2) / (2 * u * us)) ^ 2 - 1) / u ^ 2 := by
  field_simp
  ring

end SoundRaysAndTravelTimeIn
